import Mathlib

/-!
# SiO release from silicon under a chopped O₂ beam

An O₂ beam, open for half of each period and closed for the other half, strikes a hot silicon surface. Oxygen atoms that stick enter state 1, pass to state 2 with rate constant k₁ and leave as SiO with rate constant k₂. The sticking probability and both rate constants are constant, there is no other loss of oxygen, and the cycle repeats.

With ω the angular chopping frequency, a = k₁/ω and b = k₂/ω. The phase x = ωt is counted from the opening of the beam, and the formulas for u1, u2 and r hold in the open half, 0 < x < π. There u1 is the rate of passage from state 1 to state 2 and r is the SiO flux, both divided by the rate at which the open beam supplies oxygen atoms to state 1. u2 is the expression for u1 with b in place of a.
-/

open Real

namespace SioReleaseFromSiliconUnderA

/-- While the beam is open, the derivative of the scaled passage rate u1 with respect to the phase x is a(1 − u1). -/
theorem first_step_relaxes_towards_open_beam (a x u1 : ℝ) (ha : 0 < a) (hx : 0 < x)
    (eu1 : u1 = 1 - exp ((-a) * x) / (1 + exp ((-π) * a))) :
    deriv (fun x ↦ 1 - exp ((-a) * x) / (1 + exp ((-π) * a))) x = a * (1 - u1) := by
  subst eu1
  have hder : HasDerivAt (fun x ↦ 1 - exp ((-a) * x) / (1 + exp ((-π) * a))) _ x :=
    (((hasDerivAt_id' _).const_mul (-a)).exp.div_const (1 + exp ((-π) * a))).const_sub 1
  rw [hder.deriv]
  ring

/-- While the beam is open and a ≠ b, the derivative of the scaled SiO flux r with respect to the phase x is b(u1 − r). -/
theorem sio_flux_relaxes_towards_first_step (a b x u1 u2 r : ℝ) (ha : 0 < a) (hb : 0 < b) (hx : 0 < x) (hne : a - b ≠ 0)
    (eu1 : u1 = 1 - exp ((-a) * x) / (1 + exp ((-π) * a)))
    (eu2 : u2 = 1 - exp ((-b) * x) / (1 + exp ((-π) * b)))
    (er : r = (a * u2 - b * u1) / (a - b)) :
    deriv (fun x ↦ (a * (1 - exp ((-b) * x) / (1 + exp ((-π) * b))) - b * (1 - exp ((-a) * x) / (1 + exp ((-π) * a)))) / (a - b)) x = b * (u1 - r) := by
  subst er eu2 eu1
  have hder : HasDerivAt (fun x ↦ (a * (1 - exp ((-b) * x) / (1 + exp ((-π) * b))) - b * (1 - exp ((-a) * x) / (1 + exp ((-π) * a)))) / (a - b)) _ x :=
    ((((((hasDerivAt_id' _).const_mul (-b)).exp.div_const (1 + exp ((-π) * b))).const_sub 1).const_mul a).fun_sub (((((hasDerivAt_id' _).const_mul (-a)).exp.div_const (1 + exp ((-π) * a))).const_sub 1).const_mul b)).div_const (a - b)
  rw [hder.deriv]
  field_simp
  ring

/-- For a ≠ b, combining the sine coefficients b²/(1 + b²) of u2 and a²/(1 + a²) of u1 in the way r combines u2 and u1 gives ab(ab − 1)/((1 + a²)(1 + b²)). All these coefficients belong to the fundamental over the whole cycle and are relative to that of the beam. -/
theorem sine_coefficient_of_sio_fundamental (a b : ℝ) (ha : 0 < a) (hb : 0 < b) (hne : a - b ≠ 0) :
    (a * b ^ 2 / (1 + b ^ 2) - b * a ^ 2 / (1 + a ^ 2)) / (a - b) = a * b * (a * b - 1) / ((1 + a ^ 2) * (1 + b ^ 2)) := by
  field_simp
  ring

/-- The sine and cosine coefficients of the SiO fundamental are proportional to ab − 1 and −(a + b), with the same factor. The squares of these two terms add up to (1 + a²)(1 + b²). -/
theorem sum_of_squares_for_sio_amplitude (a b : ℝ) (ha : 0 < a) (hb : 0 < b) :
    (a * b - 1) ^ 2 + (a + b) ^ 2 = (1 + a ^ 2) * (1 + b ^ 2) := by
  ring

end SioReleaseFromSiliconUnderA
